import Mathlib

/-!
# Film thickness kept in a deposition–etch supercycle with a size-dependent etch ratio

A supercycle consists of d+m atomic layer deposition cycles and one etch. The growth area gains thickness g per cycle. On the non-growth area, nuclei of zero radius appear after a delay of d cycles and grow as isolated hemispheres whose radius gains g per cycle. After m further cycles the oldest have radius s = g·m. The etch runs just until they vanish. In the model, an island of radius r etches 1+a/r times as fast as the flat film, where a is a length. The film then loses s − a·log(1+s/a) and keeps G = g·d + a·log(1+x), with x = s/a = g·m/a and log the natural logarithm. Holding the etch ratio at its starting value 1+a/s would instead give the loss s²/(s+a). All variables are positive reals; cycle numbers are treated as continuous.
-/

open Real

namespace FilmThicknessKeptInADeposition

/-- The film loss s²/(s+a) estimated from the starting etch ratio, minus the model's loss s − a·log(1+s/a), equals a·[log(1+x) − x/(1+x)] with x = s/a. -/
theorem starting_ratio_loss_minus_model_loss (s a : ℝ) (hs : 0 < s) (ha : 0 < a) :
    s ^ 2 / (s + a) - (s - a * log (1 + s / a)) = a * (log (1 + s / a) - s / a / (1 + s / a)) := by
  field_simp
  ring

/-- For x > 0, the difference between the two losses in units of a, log(1+x) − x/(1+x), has the derivative x/(1+x)² with respect to x. -/
theorem deriv_of_scaled_loss_difference (x : ℝ) (hx : 0 < x) :
    deriv (fun x ↦ log (1 + x) - x / (1 + x)) x = x / (1 + x) ^ 2 := by
  have hder : HasDerivAt (fun x ↦ log (1 + x) - x / (1 + x)) _ x :=
    (((hasDerivAt_id' _).const_add 1).log (by positivity)).fun_sub ((hasDerivAt_id' _).fun_div ((hasDerivAt_id' _).const_add 1) (by positivity))
  rw [hder.deriv]
  field_simp
  ring

/-- The derivative of the thickness kept per deposition cycle, G/(d+m), with respect to the number m of cycles beyond the delay, multiplied by (d+m)², equals −{g·d·x/(1+x) + a·[log(1+x) − x/(1+x)]} with x = g·m/a. -/
theorem deriv_of_thickness_kept_per_cycle (a g d m : ℝ) (ha : 0 < a) (hg : 0 < g) (hd : 0 < d) (hm : 0 < m) :
    deriv (fun m ↦ (g * d + a * log (1 + g * m / a)) / (d + m)) m * (d + m) ^ 2 = -(g * d * (g * m / a) / (1 + g * m / a) + a * (log (1 + g * m / a) - g * m / a / (1 + g * m / a))) := by
  have hder : HasDerivAt (fun m ↦ (g * d + a * log (1 + g * m / a)) / (d + m)) _ m :=
    (((((((hasDerivAt_id' _).const_mul g).div_const a).const_add 1).log (by positivity)).const_mul a).const_add (g * d)).fun_div ((hasDerivAt_id' _).const_add d) (by positivity)
  rw [hder.deriv]
  field_simp
  ring

end FilmThicknessKeptInADeposition
